import Mathlib

/-!
# Sound transmission through flat and rough interfaces

Scalar acoustic waves meet an interface between medium 1 and medium 2. For each medium i, Wi = ρi·ci/cos θi, with density ρi, sound speed ci and angle θi between the propagation direction and the interface normal. Pressure and normal velocity are continuous at the interface.

If the interface is rough, a fraction p of the power in each flat-interface beam stays coherent; p is taken to be the same for all beams. The remaining share 1 − p is scattered diffusely. It is assumed to leave with a distribution over both sides that does not depend on where it came from, and which is fixed by equilibrium. A0 is the flat-interface power transmission averaged over the incoming channels of side 1, and kk = (c2/c1)². The diffuse mismatch value of the transmission is 1/(1 + kk) = c1²/(c1² + c2²).
-/

open Real

namespace SoundTransmissionThroughFlatAndRough

/-- One minus the square of the flat interface's pressure reflection amplitude (W2 − W1)/(W2 + W1) equals the power transmission 4·W1·W2/(W1 + W2)². -/
theorem one_sub_reflection_sq_eq_flat_transmission (W1 W2 : ℝ) (hW1 : 0 < W1) (hW2 : 0 < W2) :
    1 - ((W2 - W1) / (W2 + W1)) ^ 2 = 4 * W1 * W2 / (W1 + W2) ^ 2 := by
  field_simp
  ring

/-- With the same diffuse share 1 − p on both sides, the sum of coherent and diffuse transmission from side 1 equals p times the flat-interface value A0 plus 1 − p times the diffuse mismatch value 1/(1 + kk). -/
theorem transmission_interpolates_for_common_coherent_fraction (p kk A0 : ℝ) (hp : 0 < p) (hkk : 0 < kk) (hA0 : 0 < A0)
    (hne : kk * (1 - p) + (1 - p) ≠ 0) :
    p * A0 + (1 - p) * (1 - p) / (kk * (1 - p) + (1 - p)) = p * A0 + (1 - p) / (1 + kk) := by
  field_simp
  ring

end SoundTransmissionThroughFlatAndRough
